import Mathlib

/-!
# Two identical particles of spin s: raising coefficient and thermal probability of a symmetric spin state

Two identical particles have spin s, each with d = 2s+1 spin states. The raising operator takes projection m (in units of ħ) to m+1 with coefficient √((s−m)(s+m+1)); k counts steps down from the top, m = s−k. The pair has N₊ = (s+1)(2s+1) symmetric and N₋ = s(2s+1) antisymmetric spin states.

For the thermal results the particles are noninteracting fermions (half-integer s) with the same spin-independent Hamiltonian, in canonical equilibrium at inverse temperature β. With z(β) the finite one-particle orbital partition function, g denotes z(2β)/z(β)². Symmetric and antisymmetric space functions have partition functions Z± = ½z(β)²(1±g). Overall antisymmetry pairs them with spin states of opposite symmetry, so Z = N₋Z₊ + N₊Z₋, and a symmetric spin state has probability N₊Z₋/Z. These expressions are taken as given; the theorems verify algebraic steps for real s > 0 and g > 0.
-/

open Real

namespace TwoIdenticalParticlesOfSpinS

/-- At projection m = s−k, the squared raising coefficient (s−m)(s+m+1) equals k(2s+1−k). -/
theorem raising_coefficient_squared_k_steps_below_top (k s : ℝ) (hs : 0 < s) :
    (s - (s - k)) * (s + (s - k) + 1) = k * (2 * s + 1 - k) := by
  ring

/-- The sum N₋(1+g) + N₊(1−g), which is the pair's partition function divided by ½z(β)², equals d(d−g) with d = 2s+1. -/
theorem fermion_pair_partition_sum_factorises (s g : ℝ) (hs : 0 < s) (hg : 0 < g) :
    s * (2 * s + 1) * (1 + g) + (s + 1) * (2 * s + 1) * (1 - g) = (2 * s + 1) * (2 * s + 1 - g) := by
  ring

/-- For nonzero denominators, the ratio N₊(1−g)/[N₋(1+g) + N₊(1−g)], the thermal probability of a symmetric spin state, equals (d+1)(1−g)/[2(d−g)] with d = 2s+1. -/
theorem symmetric_spin_probability_closed_form (s g : ℝ) (hs : 0 < s) (hg : 0 < g)
    (hne : s * (2 * s + 1) * (1 + g) + (s + 1) * (2 * s + 1) * (1 - g) ≠ 0)
    (hne1 : 2 * (2 * s + 1 - g) ≠ 0) :
    (s + 1) * (2 * s + 1) * (1 - g) / (s * (2 * s + 1) * (1 + g) + (s + 1) * (2 * s + 1) * (1 - g)) = (2 * s + 1 + 1) * (1 - g) / (2 * (2 * s + 1 - g)) := by
  field_simp
  ring

end TwoIdenticalParticlesOfSpinS
